import Mathlib

/-!
# Liquidus of a compound AB in a regular-solution melt: derivative identities

A line compound AB melts congruently at temperature Tms, with entropy of fusion Ss per mole of pairs. The melt, at fixed pressure, is a regular solution of nA moles of A and nB moles of B atoms, with constant interaction parameter Ws per mole of atoms. Rs is the gas constant, Ts the temperature, xs the atom fraction of B, and log the natural logarithm. The Gibbs energy of mixing is
Gmix = Rs·Ts·[nA·log(nA/(nA + nB)) + nB·log(nB/(nA + nB))] + Ws·nA·nB/(nA + nB).
If the heat capacity rises on melting by a constant C per mole of pairs, the Gibbs energy of fusion is Ss·(Tms − Ts) − C·φ(Ts), where φ(Ts) = Tms − Ts − Ts·log(Tms/Ts). For C = 0 the liquidus temperature is T₀ = [Ss·Tms + 2·Ws·(xs − 1/2)²]/D, where D = Ss − Rs·log(4·xs·(1 − xs)).
-/

open Real

namespace LiquidusOfACompoundAbIn

/-- The function φ, which multiplies −C in the Gibbs energy of fusion, has the derivative −log(Tms/Ts) with respect to the temperature Ts. -/
theorem deriv_phi_wrt_temperature (Ts Tms : ℝ) (hTs : 0 < Ts) (hTms : 0 < Tms) :
    deriv (fun Ts ↦ Tms - Ts - Ts * log (Tms / Ts)) Ts = -log (Tms / Ts) := by
  have hder : HasDerivAt (fun Ts ↦ Tms - Ts - Ts * log (Tms / Ts)) _ Ts :=
    ((hasDerivAt_id' _).const_sub Tms).fun_sub ((hasDerivAt_id' _).fun_mul (((hasDerivAt_const _ Tms).fun_div (hasDerivAt_id' _) (by positivity)).log (by positivity)))
  rw [hder.deriv]
  field_simp
  ring

/-- The derivative of the product Ts·φ(Ts) with respect to the temperature Ts is Tms − Ts − 2·Ts·log(Tms/Ts). -/
theorem deriv_temperature_mul_phi (Ts Tms : ℝ) (hTs : 0 < Ts) (hTms : 0 < Tms) :
    deriv (fun Ts ↦ Ts * (Tms - Ts - Ts * log (Tms / Ts))) Ts = Tms - Ts - 2 * Ts * log (Tms / Ts) := by
  have hder : HasDerivAt (fun Ts ↦ Ts * (Tms - Ts - Ts * log (Tms / Ts))) _ Ts :=
    (hasDerivAt_id' _).fun_mul (((hasDerivAt_id' _).const_sub Tms).fun_sub ((hasDerivAt_id' _).fun_mul (((hasDerivAt_const _ Tms).fun_div (hasDerivAt_id' _) (by positivity)).log (by positivity))))
  rw [hder.deriv]
  field_simp
  ring

/-- At fixed composition, melting temperature and entropy of fusion, and for D ≠ 0, the derivative of the liquidus temperature T₀ with respect to the interaction parameter Ws is 2·(xs − 1/2)²/D. -/
theorem deriv_uncorrected_liquidus_wrt_interaction_parameter (Rs Tms Ss Ws xs : ℝ) (hRs : 0 < Rs) (hTms : 0 < Tms) (hSs : 0 < Ss) (hxs : 0 < xs)
    (hne : Ss - Rs * log (4 * xs * (1 - xs)) ≠ 0) :
    deriv (fun Ws ↦ (Ss * Tms + 2 * Ws * (xs - 1 / 2) ^ 2) / (Ss - Rs * log (4 * xs * (1 - xs)))) Ws = 2 * (xs - 1 / 2) ^ 2 / (Ss - Rs * log (4 * xs * (1 - xs))) := by
  have hder : HasDerivAt (fun Ws ↦ (Ss * Tms + 2 * Ws * (xs - 1 / 2) ^ 2) / (Ss - Rs * log (4 * xs * (1 - xs)))) _ Ws :=
    ((((hasDerivAt_id' _).const_mul 2).mul_const ((xs - 1 / 2) ^ 2)).const_add (Ss * Tms)).div_const (Ss - Rs * log (4 * xs * (1 - xs)))
  rw [hder.deriv]
  ring

/-- At fixed composition, melting temperature and interaction parameter, and for D ≠ 0, the derivative of the liquidus temperature T₀ with respect to the entropy of fusion Ss is (Tms − T₀)/D. -/
theorem deriv_uncorrected_liquidus_wrt_entropy_of_fusion (Rs Tms Ss Ws xs : ℝ) (hRs : 0 < Rs) (hTms : 0 < Tms) (hSs : 0 < Ss) (hxs : 0 < xs)
    (hne : Ss - Rs * log (4 * xs * (1 - xs)) ≠ 0) :
    deriv (fun Ss ↦ (Ss * Tms + 2 * Ws * (xs - 1 / 2) ^ 2) / (Ss - Rs * log (4 * xs * (1 - xs)))) Ss = (Tms - (Ss * Tms + 2 * Ws * (xs - 1 / 2) ^ 2) / (Ss - Rs * log (4 * xs * (1 - xs)))) / (Ss - Rs * log (4 * xs * (1 - xs))) := by
  have hder : HasDerivAt (fun Ss ↦ (Ss * Tms + 2 * Ws * (xs - 1 / 2) ^ 2) / (Ss - Rs * log (4 * xs * (1 - xs)))) _ Ss :=
    (((hasDerivAt_id' _).mul_const Tms).add_const (2 * Ws * (xs - 1 / 2) ^ 2)).fun_div ((hasDerivAt_id' _).sub_const (Rs * log (4 * xs * (1 - xs)))) hne
  rw [hder.deriv]
  field_simp

end LiquidusOfACompoundAbIn
